import Mathlib

/-!
# Stress balance in a solder joint under electromigration and a temperature gradient

A solder joint between a chip (top) and a substrate (bottom) carries a current and a temperature gradient, which together drive its atoms downward. No atoms cross either end, so a stress gradient builds up and pushes back. The joint is treated as a uniform medium with one mobile species, and everything varies along its height only.

The position x is measured downward from the chip end, and ell is the height of the joint. The sum of the electrical and thermal forces on an atom is f, positive downward and taken as uniform. The atomic volume is w, and s0 is the uniform initial stress, which remains the mean stress; stress is positive in tension. The stress profile considered is s0 + f/w · (ell/2 − x), and a stress gradient exerts the force w · dσ/dx on an atom, where σ is the stress at x.
-/

open Real

namespace StressBalanceInASolderJoint

/-- For the linear stress profile, the external force on an atom and the force from the stress gradient add up to zero. -/
theorem stress_force_balances_external_force (x ell f w s0 : ℝ) (hx : 0 < x) (hell : 0 < ell) (hf : 0 < f) (hw : 0 < w) (hs0 : 0 < s0) :
    f + w * deriv (fun x ↦ s0 + f / w * (ell / 2 - x)) x = 0 := by
  have hder : HasDerivAt (fun x ↦ s0 + f / w * (ell / 2 - x)) _ x :=
    (((hasDerivAt_id' _).const_sub (ell / 2)).const_mul (f / w)).const_add s0
  rw [hder.deriv]
  field_simp
  ring

/-- In the linear stress profile, the stress at the chip end minus the stress at the substrate end equals the external force times the joint height, divided by the atomic volume. -/
theorem end_to_end_stress_difference (ell f w s0 : ℝ) (hell : 0 < ell) (hf : 0 < f) (hw : 0 < w) (hs0 : 0 < s0) :
    s0 + f / w * (ell / 2 - 0) - (s0 + f / w * (ell / 2 - ell)) = f * ell / w := by
  ring

end StressBalanceInASolderJoint
